import Mathlib

/-!
# Predicting an SRAM macro's minimum operating voltage from neighbouring dies

Each die on a wafer carries one SRAM macro, whose minimum operating voltage is measured. The voltage V₀ of a centre die is predicted as a + b·M, where M is the plain mean of the voltages of m neighbouring dies and a is a constant. The residual is V₀ minus this prediction. All the voltages have the same mean and the same variance σ².

The symbol r is the correlation between the centre die and each neighbour, q is the correlation between any two different neighbours, and b is the coefficient of M in the prediction. The symbol v is the variance of M divided by σ², which is (1 + (m − 1)q)/m.
-/

open Real

namespace PredictingAnSramMacroSMinimum

/-- The residual variance in units of σ², 1 − 2br + b²v, equals 1 − r²/v plus the square term v(b − r/v)². -/
theorem residual_variance_complete_square (r b v : ℝ) (hr : 0 < r) (hb : 0 < b) (hv : 0 < v) :
    1 - 2 * b * r + b ^ 2 * v = 1 - r ^ 2 / v + v * (b - r / v) ^ 2 := by
  field_simp
  ring

/-- The variance of the neighbourhood mean in units of σ², (1 + (m − 1)q)/m, equals (1 − q)/m + q. -/
theorem neighbourhood_mean_variance_split (q m : ℝ) (hq : 0 < q) (hm : 0 < m) :
    (1 - q) / m + q = (1 + (m - 1) * q) / m := by
  field_simp
  ring

/-- The residual variance for simple subtraction of the neighbourhood mean (b = 1) minus that for the coefficient b = r/v is (v − r)²/v, in units of σ². -/
theorem simple_subtraction_excess_variance (r v : ℝ) (hr : 0 < r) (hv : 0 < v) :
    1 - 2 * r + v - (1 - r ^ 2 / v) = (v - r) ^ 2 / v := by
  field_simp
  ring

end PredictingAnSramMacroSMinimum
